import Mathlib

/-!
# Fermi velocities of the two Rashba bands of a two-dimensional electron gas

A two-dimensional electron gas with Rashba spin–orbit coupling has the bands ε±(kk) = hb²·kk²/(2·mb) ± al·kk, with + for the upper band and − for the lower. Here kk is the magnitude of the wave vector, mb the electron's band mass, al the Rashba coupling α, and hb the reduced Planck constant ħ. The Fermi energy en is counted from the band crossing at kk = 0. The quantities mb, al, hb and en are all positive, so each band has one Fermi circle. With the Rashba wave number kr = mb·al/hb² and kz = √(2·mb·en/hb² + kr²), the Fermi radius is kz − kr in the upper band and kz + kr in the lower. Thus kz is the mean of the two radii, not a z component. The radial velocity in a band is (1/hb)·dε±/dkk.
-/

open Real

namespace FermiVelocitiesOfTheTwoRashba

/-- In the upper Rashba band, the radial velocity at the Fermi radius kz − kr equals hb·kz/mb. -/
theorem upper_band_fermi_velocity (mb al hb en kr kz : ℝ) (hmb : 0 < mb) (hal : 0 < al) (hhb : 0 < hb) (hen : 0 < en)
    (ekr : kr = mb * al / hb ^ 2) (ekz : kz = √(2 * mb * en / hb ^ 2 + kr ^ 2)) :
    deriv (fun kk ↦ hb ^ 2 * kk ^ 2 / (2 * mb) + al * kk) (kz - kr) / hb = hb * kz / mb := by
  subst ekz ekr
  have hder : HasDerivAt (fun kk ↦ hb ^ 2 * kk ^ 2 / (2 * mb) + al * kk) _ (√(2 * mb * en / hb ^ 2 + (mb * al / hb ^ 2) ^ 2) - mb * al / hb ^ 2) :=
    ((((hasDerivAt_id' _).fun_pow 2).const_mul (hb ^ 2)).div_const (2 * mb)).fun_add ((hasDerivAt_id' _).const_mul al)
  rw [hder.deriv]
  grind

/-- In the lower Rashba band, the radial velocity at the Fermi radius kz + kr also equals hb·kz/mb. -/
theorem lower_band_fermi_velocity (mb al hb en kr kz : ℝ) (hmb : 0 < mb) (hal : 0 < al) (hhb : 0 < hb) (hen : 0 < en)
    (ekr : kr = mb * al / hb ^ 2) (ekz : kz = √(2 * mb * en / hb ^ 2 + kr ^ 2)) :
    deriv (fun kk ↦ hb ^ 2 * kk ^ 2 / (2 * mb) - al * kk) (kz + kr) / hb = hb * kz / mb := by
  subst ekz ekr
  have hder : HasDerivAt (fun kk ↦ hb ^ 2 * kk ^ 2 / (2 * mb) - al * kk) _ (√(2 * mb * en / hb ^ 2 + (mb * al / hb ^ 2) ^ 2) + mb * al / hb ^ 2) :=
    ((((hasDerivAt_id' _).fun_pow 2).const_mul (hb ^ 2)).div_const (2 * mb)).fun_sub ((hasDerivAt_id' _).const_mul al)
  rw [hder.deriv]
  grind

end FermiVelocitiesOfTheTwoRashba
